import Mathlib

/-!
# Bare and dressed phonon propagators

A phonon mode of fixed wavevector in a crystal couples to the electrons. Units are chosen with ħ = 1, so frequencies are energies. Without the coupling, the propagator D₀ of the mode has a pole of weight +1 at the bare frequency and a pole of weight −1 at minus that frequency. With the coupling, the propagator D follows from the Dyson equation 1/D = 1/D₀ − Π, where Π is the phonon self-energy.

Wy is the bare phonon frequency, z is the frequency at which the propagators are evaluated, and piy is the value of Π at the wavevector of the mode and at z. All three are taken as positive real numbers.
-/

open Real

namespace BareAndDressedPhononPropagators

/-- The pole terms of the bare propagator, with weight +1 at Wy and −1 at −Wy, combine into 2·Wy / (z² − Wy²). -/
theorem bare_phonon_propagator_from_two_poles (z Wy : ℝ) (hz : 0 < z) (hWy : 0 < Wy) (hne : z - Wy ≠ 0) (hne1 : z ^ 2 - Wy ^ 2 ≠ 0) :
    1 / (z - Wy) - 1 / (z + Wy) = 2 * Wy / (z ^ 2 - Wy ^ 2) := by
  field_simp
  ring

/-- The reciprocal of the inverse bare propagator (z² − Wy²) / (2·Wy) minus the self-energy piy is the dressed propagator 2·Wy / (z² − Wy² − 2·Wy·piy). -/
theorem dressed_phonon_propagator_from_dyson_equation (z Wy piy : ℝ) (hz : 0 < z) (hWy : 0 < Wy) (hpiy : 0 < piy)
    (hne : (z ^ 2 - Wy ^ 2) / (2 * Wy) - piy ≠ 0) (hne1 : z ^ 2 - Wy ^ 2 - 2 * Wy * piy ≠ 0) :
    1 / ((z ^ 2 - Wy ^ 2) / (2 * Wy) - piy) = 2 * Wy / (z ^ 2 - Wy ^ 2 - 2 * Wy * piy) := by
  field_simp

end BareAndDressedPhononPropagators
